import Mathlib

/-!
# Maxwell–Wagner relaxation of a two-layer dielectric stack

Two uniform ohmic layers lie in series between planar electrodes. Layers 1 and 2 have thicknesses l1, l2, absolute permittivities e1, e2 and conductivities g1, g2. Fields are one-dimensional and count as positive from layer 1 to layer 2.

For fields proportional to exp(s·t), with s real, Ys is the total current density (conduction plus displacement) times l1 + l2, divided by the voltage. Abbreviations are As = e1·l2 + e2·l1, Bs = g1·l2 + g2·l1 and Ks = e2·g1 − e1·g2. The relaxation time is ts = As/Bs, and Des = (l1 + l2)·l1·l2·Ks²/(As·Bs²) is the relaxation strength.

In the charging problem, a constant voltage v, the potential of the electrode at layer 1 relative to the other, is applied at t = 0 with the interface uncharged. Qt is the interface charge per area at time t.
-/

open Real

namespace MaxwellWagnerRelaxationOfATwo

/-- For real s > 0, the response Ys of the two layers in series is the sum of a high-frequency dielectric term linear in s, a constant dc conductivity and a single Debye term with strength Des and relaxation time ts. -/
theorem stack_response_eq_dielectric_add_dc_add_debye (e1 e2 g1 g2 l1 l2 s As Bs Ks Des Ys ts : ℝ) (he1 : 0 < e1) (he2 : 0 < e2) (hg1 : 0 < g1)
    (hg2 : 0 < g2) (hl1 : 0 < l1) (hl2 : 0 < l2) (hs : 0 < s) (eAs : As = e1 * l2 + e2 * l1)
    (eBs : Bs = g1 * l2 + g2 * l1) (eKs : Ks = e2 * g1 - e1 * g2)
    (eDes : Des = (l1 + l2) * l1 * l2 * Ks ^ 2 / (As * Bs ^ 2))
    (eYs : Ys = (l1 + l2) / (l1 / (g1 + s * e1) + l2 / (g2 + s * e2))) (ets : ts = As / Bs) :
    Ys = s * (l1 + l2) * e1 * e2 / As + (l1 + l2) * g1 * g2 / Bs + s * Des / (1 + s * ts) := by
  subst ets eYs eDes eKs eBs eAs
  field_simp
  ring

/-- At s = 0 the series expression for the response of the stack equals the dc conductivity (l1 + l2)·g1·g2/Bs, in which the permittivities no longer appear. -/
theorem stack_response_at_zero_eq_dc_conductivity (e1 e2 g1 g2 l1 l2 Bs : ℝ) (he1 : 0 < e1) (he2 : 0 < e2) (hg1 : 0 < g1) (hg2 : 0 < g2)
    (hl1 : 0 < l1) (hl2 : 0 < l2) (hne : l1 / (g1 + 0 * e1) + l2 / (g2 + 0 * e2) ≠ 0)
    (hne1 : g1 + 0 * e1 ≠ 0) (hne2 : g2 + 0 * e2 ≠ 0) (eBs : Bs = g1 * l2 + g2 * l1) :
    (l1 + l2) / (l1 / (g1 + 0 * e1) + l2 / (g2 + 0 * e2)) = (l1 + l2) * g1 * g2 / Bs := by
  subst eBs
  field_simp
  ring

/-- The interface charge per area Ks·v/Bs·(1 − exp(−t/ts)) satisfies charge conservation at the interface: its time derivative equals the conduction current density in layer 1 minus that in layer 2. -/
theorem exponential_charging_satisfies_interface_rate_equation (e1 e2 g1 g2 l1 l2 v t As Bs Ks ts Qt : ℝ) (he1 : 0 < e1) (he2 : 0 < e2) (hg1 : 0 < g1)
    (hg2 : 0 < g2) (hl1 : 0 < l1) (hl2 : 0 < l2) (hv : 0 < v) (ht : 0 < t)
    (eAs : As = e1 * l2 + e2 * l1) (eBs : Bs = g1 * l2 + g2 * l1)
    (eKs : Ks = e2 * g1 - e1 * g2) (ets : ts = As / Bs)
    (eQt : Qt = Ks * v / Bs * (1 - exp ((-t) / ts))) :
    deriv (fun t ↦ (e2 * g1 - e1 * g2) * v / (g1 * l2 + g2 * l1) * (1 - exp ((-t) / ((e1 * l2 + e2 * l1) / (g1 * l2 + g2 * l1))))) t = g1 * (e2 * v - l2 * Qt) / As - g2 * (e1 * v + l1 * Qt) / As := by
  subst eQt ets eKs eBs eAs
  have hder : HasDerivAt (fun t ↦ (e2 * g1 - e1 * g2) * v / (g1 * l2 + g2 * l1) * (1 - exp ((-t) / ((e1 * l2 + e2 * l1) / (g1 * l2 + g2 * l1))))) _ t :=
    (((hasDerivAt_id' _).fun_neg.div_const ((e1 * l2 + e2 * l1) / (g1 * l2 + g2 * l1))).exp.const_sub 1).const_mul ((e2 * g1 - e1 * g2) * v / (g1 * l2 + g2 * l1))
  rw [hder.deriv]
  field_simp
  ring

end MaxwellWagnerRelaxationOfATwo
